import Mathlib

/-!
# Wafer bending by tall, narrow metal lines: a faulty curvature formula and the top-face strain

Tall, narrow, parallel metal lines on the top face of a wafer exert a force along their length only. The wafer is much thicker than the lines, linearly elastic, isotropic in its plane and free at its edges; deflections are small.

Ey is the wafer's Young's modulus, v its Poisson's ratio, t its thickness and Dm = Ey·t³/(12(1 − v²)) its bending stiffness. Nl is the tensile line force per unit wafer width, whose moment about the midplane is Nl·t/2.

Force and moment balance give, along the lines, the midplane strain −Nl/(Ey·t) and the curvature 6·Nl/(Ey·t²); these are taken as given. Positive curvature lifts the edges.

kw = 6·Nl·(1 − v)/(Ey·t²) is the incorrect curvature along the lines obtained with the biaxial modulus Ey/(1 − v); the accompanying curvature across the lines is −v·kw.
-/

open Real

namespace WaferBendingByTallNarrowMetal

/-- For two equal loads at right angles, adding the incorrect curvature kw from one load and −v·kw from the other gives 6·Nl·(1 − v)²/(Ey·t²), in which the factor 1 − v appears twice. -/
theorem faulty_curvature_sum_for_crossed_loads (Ey t Nl v kw : ℝ) (hEy : 0 < Ey) (ht : 0 < t) (hNl : 0 < Nl) (hv : 0 < v)
    (ekw : kw = 6 * Nl * (1 - v) / (Ey * t ^ 2)) :
    kw - v * kw = 6 * Nl * (1 - v) ^ 2 / (Ey * t ^ 2) := by
  subst ekw
  ring

/-- With the incorrect curvatures kw along the lines and −v·kw across them, the wafer's resisting moment per unit width is 1 − v times the applied moment Nl·t/2. -/
theorem faulty_curvatures_resisting_moment (Ey t Nl v Dm kw : ℝ) (hEy : 0 < Ey) (ht : 0 < t) (hNl : 0 < Nl) (hv : 0 < v)
    (hne : 12 * (1 - v ^ 2) ≠ 0) (eDm : Dm = Ey * t ^ 3 / (12 * (1 - v ^ 2)))
    (ekw : kw = 6 * Nl * (1 - v) / (Ey * t ^ 2)) :
    Dm * (kw + v * ((-v) * kw)) = (1 - v) * Nl * t / 2 := by
  subst ekw eDm
  grind

/-- The midplane strain −Nl/(Ey·t) and the bending strain at height t/2 for the correct curvature 6·Nl/(Ey·t²) add up to the top-face strain −4·Nl/(Ey·t) along the lines. -/
theorem top_face_strain_along_lines (Ey t Nl : ℝ) (hEy : 0 < Ey) (ht : 0 < t) (hNl : 0 < Nl) :
    (-Nl) / (Ey * t) - t / 2 * 6 * Nl / (Ey * t ^ 2) = (-4) * Nl / (Ey * t) := by
  field_simp
  ring

end WaferBendingByTallNarrowMetal
